import Mathlib

/-!
# Pull-up and pull-down resistances and output levels of a leaky AOI22 gate

In a static CMOS AOI22 gate, the NMOS pull-down is (A series B) parallel (C series D), and the PMOS pull-up is (A parallel B) series (C parallel D). Each transistor is modelled as a fixed resistance. nA, nB, nC and nD are the NMOS resistances, and q is the product of an NMOS resistance and that of its PMOS partner, the same for all four inputs.

An NMOS device has resistance R_on or R_off, a PMOS device rho times these values; e = R_on/R_off and u = (1 + e)²/(4e). The steady output voltage divided by the supply voltage is yL for A and B high, C and D low, and yH for A and C high, B and D low. fL and fH stand for 4/(4e + rho(1 + e)²) and 4rho/((1 + e)² + 4rho·e).
-/

open Real

namespace PullUpAndPullDownResistances

/-- The pull-down resistance times the pull-up resistance of the AOI22 gate equals q, the product of the resistances of a single NMOS device and its PMOS partner. -/
theorem pull_down_mul_pull_up_resistance_eq_partner_product (nA nB nC nD q : ℝ) (hnA : 0 < nA) (hnB : 0 < nB) (hnC : 0 < nC) (hnD : 0 < nD)
    (hq : 0 < q) :
    1 / (1 / (nA + nB) + 1 / (nC + nD)) * (1 / (nA / q + nB / q) + 1 / (nC / q + nD / q)) = q := by
  field_simp

/-- The low output fraction yL equals the on/off resistance ratio e times 4/(4e + rho(1 + e)²). -/
theorem low_output_eq_resistance_ratio_mul_factor (e rho fL u yL : ℝ) (he : 0 < e) (hrho : 0 < rho)
    (efL : fL = 4 / (4 * e + rho * (1 + e) ^ 2)) (eu : u = (1 + e) ^ 2 / (4 * e))
    (eyL : yL = 1 / (1 + rho * u)) :
    e * fL = yL := by
  subst eyL eu efL
  field_simp

/-- The shortfall of the high output from the full supply, 1 − yH, equals the on/off resistance ratio e times 4rho/((1 + e)² + 4rho·e). -/
theorem high_output_deficit_eq_resistance_ratio_mul_factor (e rho fH u yH : ℝ) (he : 0 < e) (hrho : 0 < rho)
    (efH : fH = 4 * rho / ((1 + e) ^ 2 + 4 * rho * e)) (eu : u = (1 + e) ^ 2 / (4 * e))
    (eyH : yH = u / (u + rho)) :
    e * fH = 1 - yH := by
  subst eyH eu efH
  field_simp
  ring

/-- The difference between the high and low output fractions, yH − yL, equals rho(u² − 1)/((u + rho)(1 + rho·u)). -/
theorem output_separation_eq (e rho u yH yL : ℝ) (he : 0 < e) (hrho : 0 < rho) (eu : u = (1 + e) ^ 2 / (4 * e))
    (eyH : yH = u / (u + rho)) (eyL : yL = 1 / (1 + rho * u)) :
    yH - yL = rho * (u ^ 2 - 1) / ((u + rho) * (1 + rho * u)) := by
  subst eyL eyH eu
  field_simp
  ring

end PullUpAndPullDownResistances
